import Mathlib

/-!
# Desorption from a Chamber Wall and the Equivalent Pumping Time of a Bake

Molecules sit on independent sites of a vacuum chamber wall. Each desorbs in a first-order step and is pumped away without readsorption. At wall temperature T, the mean stay on a site of desorption energy E is the attempt time multiplied by exp(+E/kT), where k is the Boltzmann constant; the attempt time does not depend on temperature.

In the first theorem, t is the time at constant wall temperature and w is the mean stay on the site. The occupied fraction, initially 1, is exp(−t/w).

In the second theorem, t is the duration of a bake, w is the attempt time, and q is the bake temperature divided by the pumping temperature, both absolute. The equivalent pumping time is w·(t/w)^q. It is the mean stay, at the pumping temperature, on those sites whose mean stay at the bake temperature is t. Its logarithm is log w + q·(log t − log w).
-/

open Real

namespace DesorptionFromAChamberWallAnd

/-- The time derivative of the occupied fraction exp(−t/w) is minus that fraction divided by the mean stay. -/
theorem deriv_occupied_fraction_eq_neg_fraction_div_mean_stay (t w : ℝ) (ht : 0 < t) (hw : 0 < w) :
    deriv (fun t ↦ exp ((-t) / w)) t = (-exp ((-t) / w)) / w := by
  have hder : HasDerivAt (fun t ↦ exp ((-t) / w)) _ t :=
    ((hasDerivAt_id' _).fun_neg.div_const w).exp
  rw [hder.deriv]
  ring

/-- The attempt time multiplied by the derivative of the logarithm of the equivalent pumping time with respect to the attempt time is 1 − q. The bake duration and the temperature ratio q are held fixed. -/
theorem log_sensitivity_of_equivalent_time_to_attempt_time (t w q : ℝ) (ht : 0 < t) (hw : 0 < w) (hq : 0 < q) :
    w * deriv (fun w ↦ log w + q * (log t - log w)) w = 1 - q := by
  have hder : HasDerivAt (fun w ↦ log w + q * (log t - log w)) _ w :=
    ((hasDerivAt_id' _).log (by positivity)).fun_add ((((hasDerivAt_id' _).log (by positivity)).const_sub (log t)).const_mul q)
  rw [hder.deriv]
  field_simp
  ring

end DesorptionFromAChamberWallAnd
